import Mathlib

/-!
# Tungsten growth from WF₆ and silane: steady and equilibrated rate laws

Tungsten grows at fixed temperature on identical sites, each empty or holding one WF₆ or one silane. Adsorbed silane only blocks its site. Gaseous silane reacts with adsorbed WF₆, which deposits tungsten and empties the site.

The partial pressures are x for WF₆ and y for silane; A and B are the respective ratios of adsorption to desorption rate constant. An adsorbed WF₆ reacts at the rate r·y, and q is r divided by the WF₆ desorption rate constant.

Rates count reactions per site and time. The full law gives the steady rate Rss, with denominator D. The equilibrated law, with adsorbed WF₆ in equilibrium with the gas, gives Req, with denominator D0, and Rcomp, its form in P and f.

P is the total pressure and f the WF₆ fraction: x = f·P, y = (1 − f)·P. The full law is then cc·P²/(1 + ss·P + tt·P²). Abbreviations: u = 1 + B·P, v = 1 + A·P.
-/

open Real

namespace TungstenGrowthFromWfAndSilane

/-- The equilibrated law exceeds the full steady rate by the relative amount q·y·(1 + B·y)/D0. -/
theorem relative_excess_of_equilibrated_rate_over_steady_rate (x y r A B q D0 Req D Rss : ℝ) (hx : 0 < x) (hy : 0 < y) (hr : 0 < r) (hA : 0 < A)
    (hB : 0 < B) (hq : 0 < q) (eD0 : D0 = 1 + A * x + B * y)
    (eReq : Req = r * A * x * y / D0) (eD : D = (1 + q * y) * (1 + B * y) + A * x)
    (eRss : Rss = r * A * x * y / D) :
    Req / Rss - 1 = q * y * (1 + B * y) / D0 := by
  subst eRss eD eReq eD0
  field_simp
  ring

/-- At fixed WF₆ pressure, the derivative of the equilibrated rate with respect to the silane pressure is r·A·x·(1 + A·x)/D0². -/
theorem equilibrated_rate_slope_in_silane_pressure (x y r A B D0 : ℝ) (hx : 0 < x) (hy : 0 < y) (hr : 0 < r) (hA : 0 < A) (hB : 0 < B)
    (eD0 : D0 = 1 + A * x + B * y) :
    deriv (fun y ↦ r * A * x * y / (1 + A * x + B * y)) y = r * A * x * (1 + A * x) / D0 ^ 2 := by
  subst eD0
  have hder : HasDerivAt (fun y ↦ r * A * x * y / (1 + A * x + B * y)) _ y :=
    ((hasDerivAt_id' _).const_mul (r * A * x)).fun_div (((hasDerivAt_id' _).const_mul B).const_add (1 + A * x)) (by positivity)
  rw [hder.deriv]
  ring

/-- At fixed WF₆ pressure, the derivative of the full steady rate with respect to the silane pressure is r·A·x·(1 + A·x − q·B·y²)/D². -/
theorem steady_rate_slope_in_silane_pressure (x y r A B q D : ℝ) (hx : 0 < x) (hy : 0 < y) (hr : 0 < r) (hA : 0 < A) (hB : 0 < B)
    (hq : 0 < q) (eD : D = (1 + q * y) * (1 + B * y) + A * x) :
    deriv (fun y ↦ r * A * x * y / ((1 + q * y) * (1 + B * y) + A * x)) y = r * A * x * (1 + A * x - q * B * y ^ 2) / D ^ 2 := by
  subst eD
  have hder : HasDerivAt (fun y ↦ r * A * x * y / ((1 + q * y) * (1 + B * y) + A * x)) _ y :=
    ((hasDerivAt_id' _).const_mul (r * A * x)).fun_div (((((hasDerivAt_id' _).const_mul q).const_add 1).fun_mul (((hasDerivAt_id' _).const_mul B).const_add 1)).add_const (A * x)) (by positivity)
  rw [hder.deriv]
  ring

/-- At fixed gas composition, the derivative of the full steady rate with respect to the total pressure is cc·P·(2 + ss·P)/(1 + ss·P + tt·P²)². -/
theorem steady_rate_slope_in_total_pressure (r A B q P f cc ss tt : ℝ) (hr : 0 < r) (hA : 0 < A) (hB : 0 < B) (hq : 0 < q)
    (hP : 0 < P) (hf : 0 < f)
    (hne : (1 + q * ((1 - f) * P)) * (1 + B * ((1 - f) * P)) + A * (f * P) ≠ 0)
    (hne1 : (1 + ss * P + tt * P ^ 2) ^ 2 ≠ 0) (ecc : cc = r * A * f * (1 - f))
    (ess : ss = A * f + (B + q) * (1 - f)) (ett : tt = q * B * (1 - f) ^ 2) :
    deriv (fun P ↦ r * A * (f * P) * ((1 - f) * P) / ((1 + q * ((1 - f) * P)) * (1 + B * ((1 - f) * P)) + A * (f * P))) P = cc * P * (2 + ss * P) / (1 + ss * P + tt * P ^ 2) ^ 2 := by
  subst ett ess ecc
  have hder : HasDerivAt (fun P ↦ r * A * (f * P) * ((1 - f) * P) / ((1 + q * ((1 - f) * P)) * (1 + B * ((1 - f) * P)) + A * (f * P))) _ P :=
    ((((hasDerivAt_id' _).const_mul f).const_mul (r * A)).fun_mul ((hasDerivAt_id' _).const_mul (1 - f))).fun_div ((((((hasDerivAt_id' _).const_mul (1 - f)).const_mul q).const_add 1).fun_mul ((((hasDerivAt_id' _).const_mul (1 - f)).const_mul B).const_add 1)).fun_add (((hasDerivAt_id' _).const_mul f).const_mul A)) hne
  rw [hder.deriv]
  ring

/-- For a gas of total pressure P and WF₆ fraction f, the equilibrated rate equals r·A·P²/(u/f + v/(1 − f)). -/
theorem equilibrated_rate_in_terms_of_composition (r A B P f u v Rcomp : ℝ) (hr : 0 < r) (hA : 0 < A) (hB : 0 < B) (hP : 0 < P)
    (hf : 0 < f) (hne : u / f + v / (1 - f) ≠ 0) (hne1 : 1 - f ≠ 0)
    (hne2 : 1 + A * (f * P) + B * ((1 - f) * P) ≠ 0) (eu : u = 1 + B * P)
    (ev : v = 1 + A * P) (eRcomp : Rcomp = r * A * P ^ 2 / (u / f + v / (1 - f))) :
    r * A * (f * P) * ((1 - f) * P) / (1 + A * (f * P) + B * ((1 - f) * P)) = Rcomp := by
  subst eRcomp ev eu
  field_simp
  ring

end TungstenGrowthFromWfAndSilane
